import Mathlib

/-!
# Levelling of a surface ripple during wet etching through a stagnant layer

A solid etches by a first-order surface reaction with rate constant k (a velocity). The etchant, of diffusivity D, crosses a stagnant layer of thickness d whose flat outer edge has the bulk concentration cb. Each mole consumed removes solid volume w. The solution is dilute (w·cb ≪ 1), so diffusion is quasi-steady.

The following expressions are taken as given. A flat surface has surface concentration cs = D·cb/(D+k·d), concentration gradient G = k·cb/(D+k·d) and etch speed vs = w·k·cs. With x along the mean surface and z the height above it, a ripple z = ep·cos(q·x) has amplitude ep and wavenumber q. To first order in ep, the concentration is cs + G·z + ep·A·cos(q·x)·sinh(q·(d−z))/sinh(q·d), where A = −k·G/(k+D·q·coth(q·d)). The amplitude decays exponentially in time with decay constant rate = vs·q/(tanh(q·d)+D·q/k).
-/

open Real

namespace LevellingOfASurfaceRippleDuring

/-- At the outer edge z = d of the stagnant layer, the first-order concentration profile above the rippled surface equals the bulk concentration cb. -/
theorem rippled_concentration_equals_bulk_at_outer_edge (x q D k d ep cb : ℝ) (hx : 0 < x) (hq : 0 < q) (hD : 0 < D) (hk : 0 < k) (hd : 0 < d)
    (hep : 0 < ep) (hcb : 0 < cb) :
    D * cb / (D + k * d) + k * cb / (D + k * d) * d + ep * ((-k) * (k * cb / (D + k * d)) / (k + D * q * cosh (q * d) / sinh (q * d))) * sinh (q * (d - d)) / sinh (q * d) * cos (q * x) = cb := by
  simp only [Real.sinh_eq, Real.cosh_eq, Real.tanh_eq_sinh_div_cosh]
  field_simp
  ring

/-- Minus the derivative of the flat-surface etch speed with respect to the layer thickness d, at fixed D, k, w and cb, equals vs/(d + D/k). -/
theorem etch_speed_derivative_wrt_layer_thickness (D k d w cb cs vs : ℝ) (hD : 0 < D) (hk : 0 < k) (hd : 0 < d) (hw : 0 < w) (hcb : 0 < cb)
    (ecs : cs = D * cb / (D + k * d)) (evs : vs = w * k * cs) :
    -deriv (fun d ↦ w * k * (D * cb / (D + k * d))) d = vs / (d + D / k) := by
  subst evs ecs
  have hder : HasDerivAt (fun d ↦ w * k * (D * cb / (D + k * d))) _ d :=
    ((hasDerivAt_const _ (D * cb)).fun_div (((hasDerivAt_id' _).const_mul k).const_add D) (by positivity)).const_mul (w * k)
  rw [hder.deriv]
  field_simp
  ring

/-- Inserting the flat-surface etch speed into the ripple's decay rate vs·q/(tanh(q·d) + D·q/k) gives w·cb·D divided by the product of the two lengths d + D/k and tanh(q·d)/q + D/k. -/
theorem ripple_decay_rate_in_terms_of_bulk_concentration (q D k d w cb cs vs rate : ℝ) (hq : 0 < q) (hD : 0 < D) (hk : 0 < k) (hd : 0 < d)
    (hw : 0 < w) (hcb : 0 < cb) (ecs : cs = D * cb / (D + k * d)) (evs : vs = w * k * cs)
    (erate : rate = vs * q / (tanh (q * d) + D * q / k)) :
    rate = w * cb * D / ((d + D / k) * (tanh (q * d) / q + D / k)) := by
  subst erate evs ecs
  field_simp
  ring

end LevellingOfASurfaceRippleDuring
